import Mathlib

/-!
# Quaternion form of time-even Hermitian matrices: operation counts and a spin–orbit model of TlH

In an orthonormal basis of n Kramers pairs, a Hermitian one-electron operator commuting with time reversal has a 2n×2n complex matrix, which reduces to an n×n quaternion Hermitian matrix with one symmetric and three antisymmetric real components. The theorems treat n as a positive real number.

A model of TlH keeps one thallium p shell with Hamiltonian zs ℓ·s − ds |p₀⟩⟨p₀| (ħ = 1). Here zs > 0 is the spin–orbit constant and ds > 0 is the lowering of the orbital p₀ along the bond. The p(1/2) and p(3/2) Kramers pairs with Jz = ±1/2 give a 2×2 quaternion matrix with diagonal elements ε₁ = −zs − ds/3 and ε₂ = zs/2 − 2ds/3, and a coupling of squared modulus t² = 2ds²/9. En is the energy variable, measured from the unperturbed shell. The counts and matrix elements are taken as given.
-/

open Real

namespace QuaternionFormOfTimeEvenHermitian

/-- The n(n+1)/2 + 3n(n−1)/2 real numbers of an n×n quaternion Hermitian matrix, divided by the 4n² of a general 2n×2n complex Hermitian matrix, give the ratio 1/2 − 1/(4n). -/
theorem quaternion_to_complex_hermitian_storage_ratio (n : ℝ) (hn : 0 < n) :
    (n * (n + 1) / 2 + 3 * n * (n - 1) / 2) / (4 * n ^ 2) = 1 / 2 - 1 / (4 * n) := by
  field_simp
  ring

/-- The 16n³ real multiplications of a row-times-column product of full n×n quaternion matrices are half the 4(2n)³ of such a product of full 2n×2n complex matrices. -/
theorem quaternion_to_complex_multiplication_ratio_eq_half (n : ℝ) (hn : 0 < n) :
    16 * n ^ 3 / (4 * (2 * n) ^ 3) = 1 / 2 := by
  field_simp
  ring

/-- The secular polynomial (ε₁ − En)(ε₂ − En) − t² of the TlH model equals (En + zs/4 + ds/2)² − (9zs²/4 − zs·ds + ds²)/4. -/
theorem spin_orbit_secular_polynomial_completed_square (En zs ds : ℝ) (hzs : 0 < zs) (hds : 0 < ds) :
    ((-zs) - ds / 3 - En) * (zs / 2 - 2 * ds / 3 - En) - 2 * ds ^ 2 / 9 = (En + zs / 4 + ds / 2) ^ 2 - (9 * zs ^ 2 / 4 - zs * ds + ds ^ 2) / 4 := by
  ring

end QuaternionFormOfTimeEvenHermitian
